import Mathlib

/-!
# Ellipse screening of atom pairs and the bond energy of a silicon model

Screening of atoms i, j by atom k is measured by the Baskes parameter C = [2(Xik+Xjk)−(Xik−Xjk)²−1]/[1−(Xik−Xjk)²]. Here r is the pair's length, and Xik, Xjk are k's squared distances from i, j divided by r². Atom k has axial coordinate x (from the midpoint towards j) and distance y from the axis; u = |2x/r|. For bcc, x, y are instead transverse coordinates in half cell edges.

In diamond (unit: quarter cell edge), the bond vectors are e₀=(1,1,1), e₁=(1,−1,−1), e₂=(−1,1,−1), e₃=(−1,−1,1). The point g=(gx,gy,gz)=n1(2,2,0)+n2(2,0,2)+n3(0,2,2) is an even-sublattice site for integer n1, n2, n3. With k=(kx,ky,kz) any position and R=(3,1,−1) a third neighbour of the origin, Rsq=|R|² and distsq=|2k−R|².

A screened Tersoff model of silicon, with constant bond order and repulsive exponent twice the attractive exponent ms, has bond energy V(r)=Ds[exp(−2ms(r−ds))−2exp(−ms(r−ds))]. Ds is the binding energy per bond, ds the equilibrium length, and x here the bond's extension.
-/

open Real

namespace EllipseScreeningOfAtomPairsAnd

/-- For an atom k with positive coordinates x and y, the difference Xik − Xjk of its scaled squared distances from the two ends of the pair equals 2x/r. -/
theorem scaled_squared_distance_difference (x y r Xik Xjk : ℝ) (hx : 0 < x) (hy : 0 < y) (hr : 0 < r)
    (eXik : Xik = ((x + r / 2) ^ 2 + y ^ 2) / r ^ 2)
    (eXjk : Xjk = ((x - r / 2) ^ 2 + y ^ 2) / r ^ 2) :
    Xik - Xjk = 2 * x / r := by
  subst eXjk eXik
  field_simp
  ring

/-- If Xik = Xjk = (1 + x² + y²)/4, as for an atom in the midplane of a bcc second-neighbour pair with positive transverse coordinates x and y, then C = x² + y². -/
theorem bcc_screening_parameter_eq_sum_of_squares (x y : ℝ) (hx : 0 < x) (hy : 0 < y)
    (hne : 1 - ((1 + x ^ 2 + y ^ 2) / 4 - (1 + x ^ 2 + y ^ 2) / 4) ^ 2 ≠ 0) :
    (2 * ((1 + x ^ 2 + y ^ 2) / 4 + (1 + x ^ 2 + y ^ 2) / 4) - ((1 + x ^ 2 + y ^ 2) / 4 - (1 + x ^ 2 + y ^ 2) / 4) ^ 2 - 1) / (1 - ((1 + x ^ 2 + y ^ 2) / 4 - (1 + x ^ 2 + y ^ 2) / 4) ^ 2) = x ^ 2 + y ^ 2 := by
  ring

/-- For positive n1, n2, n3, the scalar product of the bond vector e₀ with g is 4(n1 + n2 + n3). -/
theorem e0_dot_generator_combination (n1 n2 n3 gx gy gz : ℝ) (hn1 : 0 < n1) (hn2 : 0 < n2) (hn3 : 0 < n3)
    (egx : gx = 2 * (n1 + n2)) (egy : gy = 2 * (n1 + n3)) (egz : gz = 2 * (n2 + n3)) :
    gx + gy + gz = 4 * (n1 + n2 + n3) := by
  subst egz egy egx
  ring

/-- For positive n1, n2, n3, the scalar product of the bond vector e₁ with g is −4·n3. -/
theorem e1_dot_generator_combination (n1 n2 n3 gx gy gz : ℝ) (hn1 : 0 < n1) (hn2 : 0 < n2) (hn3 : 0 < n3)
    (egx : gx = 2 * (n1 + n2)) (egy : gy = 2 * (n1 + n3)) (egz : gz = 2 * (n2 + n3)) :
    gx - gy - gz = (-4) * n3 := by
  subst egz egy egx
  ring

/-- For positive n1, n2, n3, the scalar product of the bond vector e₂ with g is −4·n2. -/
theorem e2_dot_generator_combination (n1 n2 n3 gx gy gz : ℝ) (hn1 : 0 < n1) (hn2 : 0 < n2) (hn3 : 0 < n3)
    (egx : gx = 2 * (n1 + n2)) (egy : gy = 2 * (n1 + n3)) (egz : gz = 2 * (n2 + n3)) :
    (-gx) + gy - gz = (-4) * n2 := by
  subst egz egy egx
  ring

/-- For positive n1, n2, n3, the scalar product of the bond vector e₃ with g is −4·n1. -/
theorem e3_dot_generator_combination (n1 n2 n3 gx gy gz : ℝ) (hn1 : 0 < n1) (hn2 : 0 < n2) (hn3 : 0 < n3)
    (egx : gx = 2 * (n1 + n2)) (egy : gy = 2 * (n1 + n3)) (egz : gz = 2 * (n2 + n3)) :
    (-gx) - gy + gz = (-4) * n1 := by
  subst egz egy egx
  ring

/-- The scalar products of any vector k with e₁, e₂ and e₃ add up to minus its scalar product with e₀. -/
theorem bond_vector_scalar_products_sum_to_zero (kx ky kz : ℝ) :
    kx - ky - kz + ((-kx) + ky - kz) + ((-kx) - ky + kz) = -(kx + ky + kz) := by
  ring

/-- For the diamond third neighbour R = (3, 1, −1) and any position k, the scalar product k·(R − k) equals (|R|² − |2k − R|²)/4. -/
theorem third_neighbour_scalar_product_sphere_form (kx ky kz Rsq distsq : ℝ) (eRsq : Rsq = 3 ^ 2 + 1 ^ 2 + (-1) ^ 2)
    (edistsq : distsq = (2 * kx - 3) ^ 2 + (2 * ky - 1) ^ 2 + (2 * kz + 1) ^ 2) :
    kx * (3 - kx) + ky * (1 - ky) + kz * ((-1) - kz) = (Rsq - distsq) / 4 := by
  subst edistsq eRsq
  ring

/-- At the length ds, the bond energy V equals −Ds. -/
theorem bond_energy_at_equilibrium_length (Ds ms ds : ℝ) (hDs : 0 < Ds) (hms : 0 < ms) (hds : 0 < ds) :
    Ds * (exp ((-2) * ms * (ds - ds)) - 2 * exp ((-ms) * (ds - ds))) = -Ds := by
  norm_num

/-- The derivative of the bond energy V with respect to the bond length r vanishes at r = ds. -/
theorem bond_energy_stationary_at_equilibrium_length (Ds ms ds : ℝ) (hDs : 0 < Ds) (hms : 0 < ms) (hds : 0 < ds) :
    deriv (fun r ↦ Ds * (exp ((-2) * ms * (r - ds)) - 2 * exp ((-ms) * (r - ds)))) ds = 0 := by
  have hder : HasDerivAt (fun r ↦ Ds * (exp ((-2) * ms * (r - ds)) - 2 * exp ((-ms) * (r - ds)))) _ ds :=
    ((((hasDerivAt_id' _).sub_const ds).const_mul ((-2) * ms)).exp.fun_sub ((((hasDerivAt_id' _).sub_const ds).const_mul (-ms)).exp.const_mul 2)).const_mul Ds
  rw [hder.deriv]
  ring

/-- For a bond stretched by x > 0, the derivative of V with respect to the bond length r, taken at r = ds + x, equals 2·ms·Ds·[exp(−ms·x) − exp(−2·ms·x)]. -/
theorem bond_energy_derivative_at_extension (x Ds ms ds : ℝ) (hx : 0 < x) (hDs : 0 < Ds) (hms : 0 < ms) (hds : 0 < ds) :
    deriv (fun r ↦ Ds * (exp ((-2) * ms * (r - ds)) - 2 * exp ((-ms) * (r - ds)))) (ds + x) = 2 * ms * Ds * (exp ((-ms) * x) - exp ((-2) * ms * x)) := by
  have hder : HasDerivAt (fun r ↦ Ds * (exp ((-2) * ms * (r - ds)) - 2 * exp ((-ms) * (r - ds)))) _ (ds + x) :=
    ((((hasDerivAt_id' _).sub_const ds).const_mul ((-2) * ms)).exp.fun_sub ((((hasDerivAt_id' _).sub_const ds).const_mul (-ms)).exp.const_mul 2)).const_mul Ds
  rw [hder.deriv]
  ring

end EllipseScreeningOfAtomPairsAnd
